import Mathlib

/-!
# Best test-structure size for a pass–fail measurement of defect density

Fatal defects form a homogeneous Poisson process with density D per unit area. A test uses n non-overlapping structures, each of critical area A, and records without error that m of them pass, meaning they hold no fatal defect. The mean number of defects per structure is L = DA, and the probability of passing, the yield, is Y = exp(−L). The number of passes is binomial, and maximum likelihood gives the density estimate −ln(m/n)/A. For large n this estimate has variance (1 − Y)/(nA²Y) and relative variance g(L)/n, where g(L) = (exp(L) − 1)/L². St denotes the total critical area nA. If the density is known only to lie between D₁ and D₂, then x = D₁A and r = D₂/D₁, so L ranges from x to rx. All variables, including the counts n and m, are taken as positive real numbers.
-/

open Real

namespace BestTestStructureSizeForA

/-- The log-likelihood of m passes among n structures is −mDA + (n − m) ln(1 − exp(−DA)), up to a term independent of D. Its derivative with respect to D is A(nY − m)/(1 − Y), where Y = exp(−DA). -/
theorem log_likelihood_derivative_in_density (D A n m : ℝ) (hD : 0 < D) (hA : 0 < A) (hn : 0 < n) (hm : 0 < m)
    (hne : 1 - exp ((-D) * A) ≠ 0) :
    deriv (fun D ↦ (-m) * D * A + (n - m) * log (1 - exp ((-D) * A))) D = A * (n * exp ((-D) * A) - m) / (1 - exp ((-D) * A)) := by
  have hder : HasDerivAt (fun D ↦ (-m) * D * A + (n - m) * log (1 - exp ((-D) * A))) _ D :=
    (((hasDerivAt_id' _).const_mul (-m)).mul_const A).fun_add (((((hasDerivAt_id' _).fun_neg.mul_const A).exp.const_sub 1).log hne).const_mul (n - m))
  rw [hder.deriv]
  grind

/-- With the yield Y replaced by the observed pass fraction m/n, the variance (1 − Y)/(nA²Y) becomes (n − m)/(nmA²). -/
theorem squared_standard_error_from_counts (A n m : ℝ) (hA : 0 < A) (hn : 0 < n) (hm : 0 < m) :
    (1 - m / n) / (n * A ^ 2 * (m / n)) = (n - m) / (n * m * A ^ 2) := by
  field_simp

/-- For L > 0, the variance factor g(L) = (exp(L) − 1)/L² has derivative exp(L)(L − 2 + 2 exp(−L))/L³ with respect to L. -/
theorem variance_factor_derivative (L : ℝ) (hL : 0 < L) :
    deriv (fun L ↦ (exp L - 1) / L ^ 2) L = exp L * (L - 2 + 2 * exp (-L)) / L ^ 3 := by
  have hder : HasDerivAt (fun L ↦ (exp L - 1) / L ^ 2) _ L :=
    ((hasDerivAt_id' _).exp.sub_const 1).fun_div ((hasDerivAt_id' _).fun_pow 2) (by positivity)
  rw [hder.deriv]
  simp only [Real.exp_add, Real.exp_sub, Real.exp_neg]
  field_simp
  ring

/-- For L > 0, the factor L − 2 + 2 exp(−L) that appears in g′(L) has derivative 1 − 2 exp(−L) with respect to L. -/
theorem derivative_of_sign_factor_of_variance_slope (L : ℝ) (hL : 0 < L) :
    deriv (fun L ↦ L - 2 + 2 * exp (-L)) L = 1 - 2 * exp (-L) := by
  have hder : HasDerivAt (fun L ↦ L - 2 + 2 * exp (-L)) _ L :=
    ((hasDerivAt_id' _).sub_const 2).fun_add ((hasDerivAt_id' _).fun_neg.exp.const_mul 2)
  rw [hder.deriv]
  ring

/-- With the number of structures written through the total critical area as n = D·St/L, the relative variance (exp(L) − 1)/(nL²) equals (exp(L) − 1)/(L·D·St). -/
theorem relative_variance_at_fixed_total_area (D L St : ℝ) (hD : 0 < D) (hL : 0 < L) (hSt : 0 < St) :
    (exp L - 1) / (D * St / L * L ^ 2) = (exp L - 1) / (L * D * St) := by
  field_simp

/-- The difference g(rx) − g(x) between the variance factors at the two ends of the density range, multiplied by r²x², equals exp(rx) − 1 − r²(exp(x) − 1). -/
theorem variance_factor_difference_between_density_bounds (x r : ℝ) (hx : 0 < x) (hr : 0 < r) :
    r ^ 2 * x ^ 2 * ((exp (r * x) - 1) / (r * x) ^ 2 - (exp x - 1) / x ^ 2) = exp (r * x) - 1 - r ^ 2 * (exp x - 1) := by
  field_simp

end BestTestStructureSizeForA
